import Mathlib

/-!
# Dangling-bond passivation in a hydrogen anneal with free atomic hydrogen

Dangling bonds P at a silicon–dielectric interface react by P+H₂ ⇌ PH+H (passivation rate a, proportional to the constant H₂ concentration; reverse stripping constant kr) and PH ⇌ P+H (dissociation rate d; reverse capture constant kc). With bare fraction u and free-atom concentration h, mass action gives the net rates J₁=a·u−kr·h·(1−u) and J₂=d·(1−u)−kc·h·u, with du/dt=J₂−J₁.

For h=0, ub is the bare fraction at time t, u0 its initial value and ustar its floor. For fixed h=hh, uh is the steady bare fraction.

Atoms diffuse quasi-steadily to the gate, where their concentration is hg, so vs·(h−hg)=Ns·(J₁+J₂). Here Ns counts bonds per unit area and vs is the escape velocity (diffusion coefficient over dielectric thickness). This balance has the solution hsol; num and den are the numerator and denominator of the resulting du/dt. The ratios er=Ns·kr/vs and ec=Ns·kc/vs compare reaction with escape.
-/

open Real

namespace DanglingBondPassivationInAHydrogen

/-- The bare fraction ub = ustar + (u0 − ustar)·exp(−(a+d)·t), with ustar = d/(a+d), satisfies du/dt = J₂ − J₁ when the free-atom concentration is zero. -/
theorem exponential_relaxation_solves_rate_equation_without_free_atoms (a d kr kc t u0 ustar ub : ℝ) (ha : 0 < a) (hd : 0 < d) (hkr : 0 < kr) (hkc : 0 < kc)
    (ht : 0 < t) (hu0 : 0 < u0) (eustar : ustar = d / (a + d))
    (eub : ub = ustar + (u0 - ustar) * exp ((-(a + d)) * t)) :
    deriv (fun t ↦ d / (a + d) + (u0 - d / (a + d)) * exp ((-(a + d)) * t)) t = d * (1 - ub) - kc * 0 * ub - (a * ub - kr * 0 * (1 - ub)) := by
  subst eub eustar
  have hder : HasDerivAt (fun t ↦ d / (a + d) + (u0 - d / (a + d)) * exp ((-(a + d)) * t)) _ t :=
    (((hasDerivAt_id' _).const_mul (-(a + d))).exp.const_mul (u0 - d / (a + d))).const_add (d / (a + d))
  rw [hder.deriv]
  field_simp
  ring

/-- At t = 0 the exponentially relaxing bare fraction equals u0. -/
theorem exponential_relaxation_starts_at_initial_fraction (a d u0 : ℝ) (ha : 0 < a) (hd : 0 < d) (hu0 : 0 < u0) :
    d / (a + d) + (u0 - d / (a + d)) * exp ((-(a + d)) * 0) = u0 := by
  norm_num

/-- With no free atoms, the net passivation rate J₁ at the floor ustar = d/(a+d) equals a·d/(a+d). -/
theorem passivation_rate_at_floor_without_free_atoms (a d kr ustar : ℝ) (ha : 0 < a) (hd : 0 < d) (hkr : 0 < kr)
    (eustar : ustar = d / (a + d)) :
    a * ustar - kr * 0 * (1 - ustar) = a * d / (a + d) := by
  subst eustar
  ring

/-- With no free atoms, the net dissociation rate J₂ at the floor ustar = d/(a+d) equals a·d/(a+d). -/
theorem dissociation_rate_at_floor_without_free_atoms (a d kc ustar : ℝ) (ha : 0 < a) (hd : 0 < d) (hkc : 0 < kc)
    (eustar : ustar = d / (a + d)) :
    d * (1 - ustar) - kc * 0 * ustar = a * d / (a + d) := by
  subst eustar
  field_simp
  ring

/-- If den = 1 + er·(1−u) + ec·u is nonzero, then at the concentration hsol = (hg + Ns·(a·u + d·(1−u))/vs)/den the flux of atoms toward the gate equals their net release rate per unit area, Ns·(J₁+J₂). -/
theorem free_atom_concentration_satisfies_escape_balance (a d kr kc hg Ns vs u ec er den hsol : ℝ) (ha : 0 < a) (hd : 0 < d) (hkr : 0 < kr)
    (hkc : 0 < kc) (hhg : 0 < hg) (hNs : 0 < Ns) (hvs : 0 < vs) (hu : 0 < u) (hne : den ≠ 0)
    (eec : ec = Ns * kc / vs) (eer : er = Ns * kr / vs)
    (eden : den = 1 + er * (1 - u) + ec * u)
    (ehsol : hsol = (hg + Ns * (a * u + d * (1 - u)) / vs) / den) :
    vs * (hsol - hg) = Ns * (a * u - kr * hsol * (1 - u) + (d * (1 - u) - kc * hsol * u)) := by
  subst ehsol eden eer eec
  grind

/-- At the free-atom concentration hsol, and for nonzero den, the rate of change J₂ − J₁ of the bare fraction equals num/den, where num = d·(1−u)·(1 + 2·er·(1−u)) − a·u·(1 + 2·ec·u) + hg·(kr·(1−u) − kc·u). -/
theorem rate_equation_with_free_atoms_eliminated (a d kr kc hg Ns vs u ec er den hsol num : ℝ) (ha : 0 < a) (hd : 0 < d) (hkr : 0 < kr)
    (hkc : 0 < kc) (hhg : 0 < hg) (hNs : 0 < Ns) (hvs : 0 < vs) (hu : 0 < u) (hne : den ≠ 0)
    (eec : ec = Ns * kc / vs) (eer : er = Ns * kr / vs)
    (eden : den = 1 + er * (1 - u) + ec * u)
    (ehsol : hsol = (hg + Ns * (a * u + d * (1 - u)) / vs) / den)
    (enum : num = d * (1 - u) * (1 + 2 * er * (1 - u)) - a * u * (1 + 2 * ec * u) + hg * (kr * (1 - u) - kc * u)) :
    d * (1 - u) - kc * hsol * u - (a * u - kr * hsol * (1 - u)) = num / den := by
  subst enum ehsol eden eer eec
  grind

/-- The derivative of the numerator of the rate equation with respect to the bare fraction u is −(d·(1 + 4·er·(1−u)) + a·(1 + 4·ec·u) + hg·(kr+kc)). -/
theorem derivative_of_rate_numerator_in_bare_fraction (a d kr kc hg Ns vs u ec er : ℝ) (ha : 0 < a) (hd : 0 < d) (hkr : 0 < kr) (hkc : 0 < kc)
    (hhg : 0 < hg) (hNs : 0 < Ns) (hvs : 0 < vs) (hu : 0 < u) (eec : ec = Ns * kc / vs)
    (eer : er = Ns * kr / vs) :
    deriv (fun u ↦ d * (1 - u) * (1 + 2 * (Ns * kr / vs) * (1 - u)) - a * u * (1 + 2 * (Ns * kc / vs) * u) + hg * (kr * (1 - u) - kc * u)) u = -(d * (1 + 4 * er * (1 - u)) + a * (1 + 4 * ec * u) + hg * (kr + kc)) := by
  subst eer eec
  have hder : HasDerivAt (fun u ↦ d * (1 - u) * (1 + 2 * (Ns * kr / vs) * (1 - u)) - a * u * (1 + 2 * (Ns * kc / vs) * u) + hg * (kr * (1 - u) - kc * u)) _ u :=
    (((((hasDerivAt_id' _).const_sub 1).const_mul d).fun_mul ((((hasDerivAt_id' _).const_sub 1).const_mul (2 * (Ns * kr / vs))).const_add 1)).fun_sub (((hasDerivAt_id' _).const_mul a).fun_mul (((hasDerivAt_id' _).const_mul (2 * (Ns * kc / vs))).const_add 1))).fun_add (((((hasDerivAt_id' _).const_sub 1).const_mul kr).fun_sub ((hasDerivAt_id' _).const_mul kc)).const_mul hg)
  rw [hder.deriv]
  ring

/-- At a given free-atom concentration hh, the bare fraction uh = (d + kr·hh)/(a + d + (kr+kc)·hh) makes the net passivation and dissociation rates equal, J₁ = J₂. -/
theorem steady_bare_fraction_at_fixed_atom_concentration (a d kr kc hh uh : ℝ) (ha : 0 < a) (hd : 0 < d) (hkr : 0 < kr) (hkc : 0 < kc)
    (hhh : 0 < hh) (euh : uh = (d + kr * hh) / (a + d + (kr + kc) * hh)) :
    a * uh - kr * hh * (1 - uh) = d * (1 - uh) - kc * hh * uh := by
  subst euh
  field_simp
  ring

/-- The derivative of the steady bare fraction with respect to the free-atom concentration hh, taken at hh = 0 and divided by ustar, equals (kr·a − kc·d)/(d·(a+d)). -/
theorem first_order_relative_shift_of_floor_with_free_atoms (a d kr kc ustar : ℝ) (ha : 0 < a) (hd : 0 < d) (hkr : 0 < kr) (hkc : 0 < kc)
    (hne : a + d + (kr + kc) * 0 ≠ 0) (eustar : ustar = d / (a + d)) :
    deriv (fun hh ↦ (d + kr * hh) / (a + d + (kr + kc) * hh)) 0 / ustar = (kr * a - kc * d) / (d * (a + d)) := by
  subst eustar
  have hder : HasDerivAt (fun hh ↦ (d + kr * hh) / (a + d + (kr + kc) * hh)) _ 0 :=
    (((hasDerivAt_id' _).const_mul kr).const_add d).fun_div (((hasDerivAt_id' _).const_mul (kr + kc)).const_add (a + d)) (by positivity)
  rw [hder.deriv]
  field_simp
  ring

end DanglingBondPassivationInAHydrogen
